import Mathlib

/-!
# Additive and scaled basis-set corrections to coupled-cluster correlation energies

The coupled-cluster correlation energy of a molecule such as H₂O at the basis-set limit is estimated from a small-basis calculation and the MP2 limit. The limits are −M for MP2 and −C for coupled cluster. Both energies are assumed to approach them as the inverse cube of the basis set's cardinal number, with coefficients AM and AC. In the small basis this inverse cube is s, and the correlation energies are ms (MP2) and cs (coupled cluster). The additive estimate is −M + cs − ms, the scaled one −M·cs/ms; an error is the estimate minus −C. X and Y are cardinal numbers of two bases.

For two distant molecules with additive energies, m1 and m2 are the magnitudes of the small-basis MP2 correlation energies, g1 and g2 the ratios of limiting to small-basis MP2 energy, and q1 and q2 the small-basis ratios of coupled-cluster to MP2 energy.
-/

open Real

namespace AdditiveAndScaledBasisSetCorrections

/-- The error of the additive estimate is the coupled-cluster coefficient minus the MP2 coefficient, times the inverse cube of the small basis's cardinal number. -/
theorem additive_estimate_error (M C AM AC s cs ms : ℝ) (hM : 0 < M) (hC : 0 < C) (hAM : 0 < AM) (hAC : 0 < AC)
    (hs : 0 < s) (ecs : cs = (-C) + AC * s) (ems : ms = (-M) + AM * s) :
    (-M) + cs - ms + C = (AC - AM) * s := by
  subst ems ecs
  ring

/-- The error of the scaled estimate is s·(AC − AM·C/M), divided by the fraction 1 − AM·s/M of the limiting MP2 correlation energy that the small basis recovers. -/
theorem scaled_estimate_error (M C AM AC s cs ms : ℝ) (hM : 0 < M) (hC : 0 < C) (hAM : 0 < AM) (hAC : 0 < AC)
    (hs : 0 < s) (hne : ms ≠ 0) (hne1 : 1 - AM * s / M ≠ 0) (ecs : cs = (-C) + AC * s)
    (ems : ms = (-M) + AM * s) :
    (-M) * cs / ms + C = s * (AC - AM * C / M) / (1 - AM * s / M) := by
  subst ems ecs
  grind

/-- The derivative of the scaled estimate's error with respect to s, taken at s = 0, is AC − AM·C/M. -/
theorem deriv_scaled_error_at_basis_set_limit (M C AM AC : ℝ) (hM : 0 < M) (hC : 0 < C) (hAM : 0 < AM) (hAC : 0 < AC)
    (hne : (-M) + AM * 0 ≠ 0) :
    deriv (fun s ↦ (-M) * ((-C) + AC * s) / ((-M) + AM * s) + C) 0 = AC - AM * C / M := by
  have hder : HasDerivAt (fun s ↦ (-M) * ((-C) + AC * s) / ((-M) + AM * s) + C) _ 0 :=
    (((((hasDerivAt_id' _).const_mul AC).const_add (-C)).const_mul (-M)).fun_div (((hasDerivAt_id' _).const_mul AM).const_add (-M)) (by positivity)).add_const C
  rw [hder.deriv]
  field_simp
  ring

/-- The scaled estimate minus the additive one equals −(cs/ms − 1)·AM·s, where cs/ms is the small-basis ratio of the coupled-cluster to the MP2 correlation energy. -/
theorem scaled_minus_additive_estimate (M C AM AC s cs ms : ℝ) (hM : 0 < M) (hC : 0 < C) (hAM : 0 < AM) (hAC : 0 < AC)
    (hs : 0 < s) (hne : ms ≠ 0) (ecs : cs = (-C) + AC * s) (ems : ms = (-M) + AM * s) :
    (-M) * cs / ms - ((-M) + cs - ms) = (-(cs / ms - 1)) * AM * s := by
  subst ems ecs
  grind

/-- For MP2 correlation energies that follow the inverse-cube law, the two-point extrapolation formula applied to the bases X and Y returns the basis-set limit −M. -/
theorem mp2_limit_from_two_bases (M AM X Y : ℝ) (hM : 0 < M) (hAM : 0 < AM) (hX : 0 < X) (hY : 0 < Y)
    (hne : Y ^ 3 - X ^ 3 ≠ 0) :
    (Y ^ 3 * ((-M) + AM / Y ^ 3) - X ^ 3 * ((-M) + AM / X ^ 3)) / (Y ^ 3 - X ^ 3) = -M := by
  field_simp
  ring

/-- For two distant molecules, the magnitude of the scaled estimate for the pair minus the magnitudes for the separate molecules equals −m1·m2/(m1 + m2) · (g1 − g2) · (q1 − q2). -/
theorem scaled_estimate_pair_mismatch (m1 m2 g1 g2 q1 q2 : ℝ) (hm1 : 0 < m1) (hm2 : 0 < m2) (hg1 : 0 < g1) (hg2 : 0 < g2)
    (hq1 : 0 < q1) (hq2 : 0 < q2) :
    (g1 * m1 + g2 * m2) * (q1 * m1 + q2 * m2) / (m1 + m2) - g1 * q1 * m1 - g2 * q2 * m2 = (-m1) * m2 / (m1 + m2) * (g1 - g2) * (q1 - q2) := by
  field_simp
  ring

end AdditiveAndScaledBasisSetCorrections
